import Mathlib

/-!
# Sensitivity of impedance and quality factor to a reflection error

An impedance Z is measured as a one-port against a real reference impedance z0 > 0. It is inferred from the reflection coefficient Γ by Z = z0(1 + Γ)/(1 − Γ), so Γ = (Z − z0)/(Z + z0). All variables in the theorems are real: z is a positive real impedance, g is a real reflection coefficient, and d is the error added to the true reflection coefficient in the reading. To first order, a reflection error of magnitude at most u gives a relative impedance error of at most S·u, with sensitivity S = |Z + z0|²/(2·z0·|Z|). For an inductor with Z = r + jx, r > 0 is the series resistance, x > 0 is the reactance and Q = x/r is the quality factor.
-/

open Real

namespace SensitivityOfImpedanceAndQualityFactor

/-- For a positive reflection coefficient g ≠ 1, the impedance z0(1 + g)/(1 − g) equals 2·z0/(1 − g) − z0. -/
theorem impedance_from_reflection_single_fraction_form (z0 g : ℝ) (hz0 : 0 < z0) (hg : 0 < g) (hne : 1 - g ≠ 0) :
    z0 * (1 + g) / (1 - g) = 2 * z0 / (1 - g) - z0 := by
  field_simp
  ring

/-- For a positive real impedance z, one minus its reflection coefficient equals 2·z0/(z + z0). -/
theorem one_sub_reflection_in_terms_of_impedance (z z0 : ℝ) (hz : 0 < z) (hz0 : 0 < z0) :
    1 - (z - z0) / (z + z0) = 2 * z0 / (z + z0) := by
  field_simp
  ring

/-- For positive g and d and nonzero denominators, the impedance inferred at g + d minus that at g is exactly 2·z0·d/((1 − g)(1 − g − d)). -/
theorem exact_impedance_error_in_terms_of_reflection (z0 g d : ℝ) (hz0 : 0 < z0) (hg : 0 < g) (hd : 0 < d) (hne : 1 - g - d ≠ 0)
    (hne1 : 1 - g ≠ 0) (hne2 : (1 - g) * (1 - g - d) ≠ 0) :
    z0 * (1 + g + d) / (1 - g - d) - z0 * (1 + g) / (1 - g) = 2 * z0 * d / ((1 - g) * (1 - g - d)) := by
  field_simp
  ring

/-- For a positive real impedance z, a reflection error d > 0 and nonzero denominators, the inferred impedance minus z is (z + z0)²/(2·z0) · d/(1 − η), where η = d(z + z0)/(2·z0). -/
theorem exact_impedance_error_in_terms_of_impedance (z z0 d : ℝ) (hz : 0 < z) (hz0 : 0 < z0) (hd : 0 < d)
    (hne : 1 - (z - z0) / (z + z0) - d ≠ 0) (hne1 : 1 - d * (z + z0) / (2 * z0) ≠ 0) :
    z0 * (1 + (z - z0) / (z + z0) + d) / (1 - (z - z0) / (z + z0) - d) - z = (z + z0) ^ 2 / (2 * z0) * d / (1 - d * (z + z0) / (2 * z0)) := by
  grind

/-- At the reflection coefficient of a positive real impedance z, the derivative of the impedance with respect to the reflection coefficient is (z + z0)²/(2·z0). -/
theorem deriv_impedance_wrt_reflection (z z0 : ℝ) (hz : 0 < z) (hz0 : 0 < z0) (hne : 1 - (z - z0) / (z + z0) ≠ 0) :
    deriv (fun g ↦ z0 * (1 + g) / (1 - g)) ((z - z0) / (z + z0)) = (z + z0) ^ 2 / (2 * z0) := by
  have hder : HasDerivAt (fun g ↦ z0 * (1 + g) / (1 - g)) _ ((z - z0) / (z + z0)) :=
    (((hasDerivAt_id' _).const_add 1).const_mul z0).fun_div ((hasDerivAt_id' _).const_sub 1) (by positivity)
  rw [hder.deriv]
  grind

/-- For the matched resistance Z = z0, the expression for the sensitivity S equals 2. -/
theorem sensitivity_of_matched_resistance_eq_two (z0 : ℝ) (hz0 : 0 < z0) :
    (z0 + z0) ^ 2 / (2 * z0 * z0) = 2 := by
  field_simp
  ring

/-- For a pure reactance of magnitude z0, where |Z + z0|² is z0² + z0², the expression for the sensitivity S equals 1. -/
theorem sensitivity_of_reactance_of_reference_magnitude_eq_one (z0 : ℝ) (hz0 : 0 < z0) :
    (z0 ^ 2 + z0 ^ 2) / (2 * z0 * z0) = 1 := by
  field_simp
  ring

/-- The sum of the squared partial derivatives of Q = x/r with respect to x and r, divided by Q², equals (Q + 1/Q)²/(r² + x²). -/
theorem squared_relative_gradient_of_quality_factor (r x : ℝ) (hr : 0 < r) (hx : 0 < x) :
    ((deriv (fun x ↦ x / r) x) ^ 2 + (deriv (fun r ↦ x / r) r) ^ 2) / (x / r) ^ 2 = (x / r + r / x) ^ 2 / (r ^ 2 + x ^ 2) := by
  have hder1 : HasDerivAt (fun x ↦ x / r) _ x :=
    (hasDerivAt_id' _).div_const r
  have hder2 : HasDerivAt (fun r ↦ x / r) _ r :=
    (hasDerivAt_const _ x).fun_div (hasDerivAt_id' _) (by positivity)
  rw [hder1.deriv, hder2.deriv]
  field_simp
  ring

end SensitivityOfImpedanceAndQualityFactor
